import Mathlib

/-!
# Sticking and loss of silyl radicals in the steady-state growth of amorphous silicon

Amorphous silicon grows from SiH₃ radicals on a fixed number of sites. A fraction θ carry a dangling bond; the rest are hydrogen-passivated. A radical hitting a passivated site abstracts hydrogen with probability a, leaving a dangling bond. One hitting a dangling bond chemisorbs with probability c, passivating it. Both probabilities are positive and independent of θ, and nothing else creates or destroys dangling bonds.

The sticking probability is s = cθ and the loss probability is β = cθ + a(1 − θ). The theorems take as given the steady state θ = a/(a + c), where s = ac/(a + c), that is, 1/s = 1/a + 1/c.

For temperature changes, x = 1/(k_B·T) − 1/(k_B·T₀), and the probabilities follow Arrhenius laws a·exp(−Ea·x) and c·exp(−Ec·x). There a and c are the values at the reference temperature T₀, and Ea and Ec are the activation energies of abstraction and chemisorption.
-/

open Real

namespace StickingAndLossOfSilylRadicals

/-- At the steady coverage θ = a/(a + c), the ratio s/β of sticking probability to loss probability equals 1/2 for any positive a and c. -/
theorem steady_sticking_to_loss_ratio_eq_half (a c : ℝ) (ha : 0 < a) (hc : 0 < c) (hne : c * (a / (a + c)) + a * (1 - a / (a + c)) ≠ 0) :
    c * (a / (a + c)) / (c * (a / (a + c)) + a * (1 - a / (a + c))) = 1 / 2 := by
  grind

/-- At fixed c, the logarithmic sensitivity a·∂(ln s)/∂a of the steady sticking probability s = ac/(a + c) equals the passivated fraction 1 − θ = 1 − a/(a + c). -/
theorem sticking_sensitivity_to_abstraction_eq_passivated_fraction (a c : ℝ) (ha : 0 < a) (hc : 0 < c) :
    a * deriv (fun a ↦ log (a * c / (a + c))) a = 1 - a / (a + c) := by
  have hder : HasDerivAt (fun a ↦ log (a * c / (a + c))) _ a :=
    (((hasDerivAt_id' _).mul_const c).fun_div ((hasDerivAt_id' _).add_const c) (by positivity)).log (by positivity)
  rw [hder.deriv]
  field_simp

/-- At fixed a, the logarithmic sensitivity c·∂(ln s)/∂c of the steady sticking probability s = ac/(a + c) equals the dangling-bond coverage θ = a/(a + c). -/
theorem sticking_sensitivity_to_chemisorption_eq_dangling_bond_coverage (a c : ℝ) (ha : 0 < a) (hc : 0 < c) :
    c * deriv (fun c ↦ log (a * c / (a + c))) c = a / (a + c) := by
  have hder : HasDerivAt (fun c ↦ log (a * c / (a + c))) _ c :=
    (((hasDerivAt_id' _).const_mul a).fun_div ((hasDerivAt_id' _).const_add a) (by positivity)).log (by positivity)
  rw [hder.deriv]
  field_simp
  ring

/-- With 1/s = exp(Ea·x)/a + exp(Ec·x)/c and positive Ea and Ec, the apparent activation energy of steady sticking, d ln(1/s)/dx at the reference temperature (x = 0), equals (c·Ea + a·Ec)/(a + c). This is the mean of Ea and Ec with weights 1 − θ and θ, where θ = a/(a + c). -/
theorem apparent_activation_energy_of_sticking_eq_weighted_mean (a c Ea Ec : ℝ) (ha : 0 < a) (hc : 0 < c) (hEa : 0 < Ea) (hEc : 0 < Ec) :
    deriv (fun x ↦ log (exp (Ea * x) / a + exp (Ec * x) / c)) 0 = (c * Ea + a * Ec) / (a + c) := by
  have hder : HasDerivAt (fun x ↦ log (exp (Ea * x) / a + exp (Ec * x) / c)) _ 0 :=
    ((((hasDerivAt_id' _).const_mul Ea).exp.div_const a).fun_add (((hasDerivAt_id' _).const_mul Ec).exp.div_const c)).log (by positivity)
  rw [hder.deriv]
  field_simp
  ring

end StickingAndLossOfSilylRadicals
